import Mathlib

/-!
# Link current between two ground domains during a pin discharge

A chip's radio (A) and baseband (B) ground rails, initially at equal potential, have capacitances C_A and C_B to a plate at fixed potential. They are joined only by antiparallel diodes in series with a bus. This link has a constant turn-on voltage, total resistance R_link, and no inductance or capacitance. A radio pin discharges both rails with current I = I_p (t/τ) e^(1−t/τ), peaking at I_p at time t = τ. From the diode turn-on time t_on, the link current i_B starts at zero and obeys τ_L di_B/dt + i_B = κI, where κ = C_B/(C_A+C_B) and τ_L = R_link C_A C_B/(C_A+C_B).

In the theorems, x = t/τ is the scaled time, x0 = t_on/τ the scaled turn-on time, r = τ/τ_L the ratio of pulse time to link time constant, and y = i_B/(κI_p) the scaled link current.
-/

open Real

namespace LinkCurrentBetweenTwoGroundDomains

/-- For positive x, x0 and r with r ≠ 1, the scaled link current y(x) = r e {[x/(r−1) − 1/(r−1)²] e^(−x) − [x0/(r−1) − 1/(r−1)²] e^((r−1)x0 − rx)} satisfies (1/r) dy/dx + y = x e^(1−x), whose right side is the scaled pin current I/I_p. -/
theorem link_current_solves_relaxation_equation (x x0 r y : ℝ) (hx : 0 < x) (hx0 : 0 < x0) (hr : 0 < r) (hne : r - 1 ≠ 0)
    (hne1 : (r - 1) ^ 2 ≠ 0)
    (ey : y = exp 1 * r * ((x / (r - 1) - 1 / (r - 1) ^ 2) * exp (-x) - (x0 / (r - 1) - 1 / (r - 1) ^ 2) * exp ((r - 1) * x0 - r * x))) :
    deriv (fun x ↦ exp 1 * r * ((x / (r - 1) - 1 / (r - 1) ^ 2) * exp (-x) - (x0 / (r - 1) - 1 / (r - 1) ^ 2) * exp ((r - 1) * x0 - r * x))) x / r + y = x * exp (1 - x) := by
  subst ey
  have hder : HasDerivAt (fun x ↦ exp 1 * r * ((x / (r - 1) - 1 / (r - 1) ^ 2) * exp (-x) - (x0 / (r - 1) - 1 / (r - 1) ^ 2) * exp ((r - 1) * x0 - r * x))) _ x :=
    (((((hasDerivAt_id' _).div_const (r - 1)).sub_const (1 / (r - 1) ^ 2)).fun_mul (hasDerivAt_id' _).fun_neg.exp).fun_sub ((((hasDerivAt_id' _).const_mul r).const_sub ((r - 1) * x0)).exp.const_mul (x0 / (r - 1) - 1 / (r - 1) ^ 2))).const_mul (exp 1 * r)
  rw [hder.deriv]
  simp only [Real.exp_add, Real.exp_sub, Real.exp_neg]
  field_simp
  ring

/-- For positive x0 and r with r ≠ 1, the same expression for the scaled link current is zero at the diode turn-on time x = x0. -/
theorem link_current_vanishes_at_turn_on (x0 r : ℝ) (hx0 : 0 < x0) (hr : 0 < r) (hne : r - 1 ≠ 0) (hne1 : (r - 1) ^ 2 ≠ 0) :
    exp 1 * r * ((x0 / (r - 1) - 1 / (r - 1) ^ 2) * exp (-x0) - (x0 / (r - 1) - 1 / (r - 1) ^ 2) * exp ((r - 1) * x0 - r * x0)) = 0 := by
  ring

end LinkCurrentBetweenTwoGroundDomains
